import Mathlib

/-!
# Dopant–vacancy pairs in closed and open regions of a crystal

Dilute dopants A and vacancies V in a diamond lattice form nearest-neighbour pairs, A + V ⇌ AV; larger complexes are excluded. The equilibrium mass-action law is taken as given: s × (pair density) = (unpaired dopant density) × (unpaired vacancy density). Here s = (Nₛ/4)·exp(−G_b/kT) is the characteristic density, with site density Nₛ, binding free energy G_b and thermal energy kT. The total dopant density, paired plus unpaired, is a.

In a closed region the total vacancy density v is also fixed. With Ssum = a + v + s, the pair density x obeys x² − Ssum·x + a·v = 0.

In an open region at fixed Fermi level, a surface fixes the unpaired vacancy density uv. The pair density is Po = a·uv/(s + uv), and a − Po is the unpaired dopant density. The densities a, v, s and uv are positive.
-/

open Real

namespace DopantVacancyPairsInClosedAnd

/-- In a closed region, the quadratic x² − Ssum·x + a·v for the pair density takes the value −s·v when x equals the total vacancy density v. -/
theorem closed_region_quadratic_at_vacancy_total (a v s Ssum : ℝ) (ha : 0 < a) (hv : 0 < v) (hs : 0 < s) (eSsum : Ssum = a + v + s) :
    v ^ 2 - Ssum * v + a * v = (-s) * v := by
  subst eSsum
  ring

/-- In an open region, the pair density Po = a·uv/(s + uv) satisfies the mass-action law with unpaired dopant density a − Po and unpaired vacancy density uv. -/
theorem open_region_pair_density_satisfies_mass_action (uv a s Po : ℝ) (huv : 0 < uv) (ha : 0 < a) (hs : 0 < s) (ePo : Po = a * uv / (s + uv)) :
    s * Po = (a - Po) * uv := by
  subst ePo
  field_simp
  ring

/-- In an open region, the total vacancy density uv + Po equals the unpaired vacancy density multiplied by 1 + (a − Po)/s, that is, by one plus the ratio of the unpaired dopant density to the characteristic density. -/
theorem open_region_total_vacancy_density (uv a s Po : ℝ) (huv : 0 < uv) (ha : 0 < a) (hs : 0 < s) (ePo : Po = a * uv / (s + uv)) :
    uv + Po = uv * (1 + (a - Po) / s) := by
  subst ePo
  field_simp
  ring

end DopantVacancyPairsInClosedAnd
